import Mathlib

/-!
# Traction-free faces of parallel channel cracks in a film on a compliant underlayer

A linear elastic film under uniform equal-biaxial tension is bonded to a compliant elastic underlayer on a rigid base. Parallel cracks cut through the whole film, and the underlayer resists the film's displacement in simple shear only. Between neighbouring cracks at x = 0 and x = P, the shear-lag model gives the film displacement u(x) = (s·L/Y)·sinh((P/2 − x)/L)/cosh(P/(2L)), measured from the uncracked state along x, normal to the cracks. Here s is the film stress before cracking, Y the plane-strain modulus of the film, and P the crack spacing. L is the relaxation length, the square root of Y times film thickness times underlayer thickness divided by the underlayer shear modulus. The film stress normal to the cracks is s + Y·u′(x), with the derivative taken with respect to x.
-/

open Real

namespace TractionFreeFacesOfParallelChannel

/-- For the displacement u(x) between two neighbouring cracks, the film stress normal to the cracks is zero at the crack face x = 0. -/
theorem normal_stress_zero_at_first_crack_face (s Y L P : ℝ) (hs : 0 < s) (hY : 0 < Y) (hL : 0 < L) (hP : 0 < P) :
    s + Y * deriv (fun x ↦ s * L / Y * sinh ((P / 2 - x) / L) / cosh (P / (2 * L))) 0 = 0 := by
  have hder : HasDerivAt (fun x ↦ s * L / Y * sinh ((P / 2 - x) / L) / cosh (P / (2 * L))) _ 0 :=
    ((((hasDerivAt_id' _).const_sub (P / 2)).div_const L).sinh.const_mul (s * L / Y)).div_const (cosh (P / (2 * L)))
  rw [hder.deriv]
  field_simp
  ring

/-- For the same displacement, the film stress normal to the cracks is zero at the crack face x = P. -/
theorem normal_stress_zero_at_second_crack_face (s Y L P : ℝ) (hs : 0 < s) (hY : 0 < Y) (hL : 0 < L) (hP : 0 < P) :
    s + Y * deriv (fun x ↦ s * L / Y * sinh ((P / 2 - x) / L) / cosh (P / (2 * L))) P = 0 := by
  have hder : HasDerivAt (fun x ↦ s * L / Y * sinh ((P / 2 - x) / L) / cosh (P / (2 * L))) _ P :=
    ((((hasDerivAt_id' _).const_sub (P / 2)).div_const L).sinh.const_mul (s * L / Y)).div_const (cosh (P / (2 * L)))
  rw [hder.deriv]
  simp only [Real.sinh_eq, Real.cosh_eq, Real.tanh_eq_sinh_div_cosh]
  field_simp
  ring

end TractionFreeFacesOfParallelChannel
